import Mathlib

/-!
# Dissociative attachment: incoming electron flux and the effect of the resonance width

An electron of mass m and wave number q is captured by a molecule AB, and the temporary anion can break up into A + B⁻. hh is the reduced Planck constant. The electron's radial wave is normalised per unit energy, with the far form √(2m/(π hh² q)) · sin(q r + δ), where r is the electron's radial distance and δ a phase.

The anion emits its electron at the rate w/hh, where the width w is an energy, taken as constant until the nuclei reach the stabilisation point. t is their travel time from the classical turning point to that point, so the fraction exp(−w t/hh) of the anions survives. Capture is taken as proportional to w. With everything else fixed, including t, the attachment cross section is then proportional to w · exp(−w t/hh).
-/

open Real

namespace DissociativeAttachmentIncomingElectronFluxAnd

/-- The incoming half of the radial wave has a quarter of the squared amplitude 2m/(π hh² q) as its density. Multiplied by the electron speed hh q/m, this gives the flux 1/(2π hh). -/
theorem incoming_flux_of_energy_normalised_wave (m hh q : ℝ) (hm : 0 < m) (hhh : 0 < hh) (hq : 0 < q) :
    2 * m / (π * hh ^ 2 * q) / 4 * (hh * q / m) = 1 / (2 * π * hh) := by
  field_simp
  ring

/-- The derivative of w · exp(−w t/hh), the width times the surviving fraction, with respect to the width w is (1 − w t/hh) · exp(−w t/hh). -/
theorem deriv_capture_times_survival_wrt_width (hh w t : ℝ) (hhh : 0 < hh) (hw : 0 < w) (ht : 0 < t) :
    deriv (fun w ↦ w * exp ((-w) * t / hh)) w = (1 - w * t / hh) * exp ((-w) * t / hh) := by
  have hder : HasDerivAt (fun w ↦ w * exp ((-w) * t / hh)) _ w :=
    (hasDerivAt_id' _).fun_mul (((hasDerivAt_id' _).fun_neg.mul_const t).div_const hh).exp
  rw [hder.deriv]
  ring

end DissociativeAttachmentIncomingElectronFluxAnd
